import Mathlib

/-!
# Photon pairs from a microdisk coupled to a bus waveguide

A weak, resonant continuous pump enters a microdisk through a bus waveguide and creates signal and idler photons by spontaneous four-wave mixing. Pump, signal and idler each occupy one mode, with the same linear loss rates and no backscattering. Signal and idler inputs are in vacuum, the pump is not depleted, and pair rates are taken to leading order in ε/kap, where ε is the pair-creation amplitude in the Hamiltonian ħ(ε aₛ†aᵢ† + ε* aₛaᵢ).

The energy decay rates, in angular units, are ke into the bus, k0 by intrinsic loss and kap = ke + k0 in total. fs is the incoming pump photon flux in the bus, and gs is the nonlinear coupling rate, with ε = gs · (number of pump photons in the disk). The ratio x = ke/k0 measures the coupling.
-/

open Real

namespace PhotonPairsFromAMicrodiskCoupled

/-- With ε = 4·gs·fs·ke/kap², the rate 2ε²·ke²/kap³ at which complete pairs reach the bus equals 32·gs²·fs²·ke⁴/kap⁷. -/
theorem complete_pair_rate_in_terms_of_pump_flux (ke kap gs fs : ℝ) (hke : 0 < ke) (hkap : 0 < kap) (hgs : 0 < gs) (hfs : 0 < fs) :
    2 * (4 * gs * fs * ke / kap ^ 2) ^ 2 * ke ^ 2 / kap ^ 3 = 32 * gs ^ 2 * fs ^ 2 * ke ^ 4 / kap ^ 7 := by
  ring

/-- For x > 0, the factor x⁴/(1 + x)⁷, which carries the coupling dependence of the complete-pair rate at fixed pump flux, has the derivative x³(4 − 3x)/(1 + x)⁸ with respect to x. -/
theorem deriv_of_pair_rate_coupling_factor (x : ℝ) (hx : 0 < x) :
    deriv (fun x ↦ x ^ 4 / (1 + x) ^ 7) x = x ^ 3 * (4 - 3 * x) / (1 + x) ^ 8 := by
  have hder : HasDerivAt (fun x ↦ x ^ 4 / (1 + x) ^ 7) _ x :=
    ((hasDerivAt_id' _).fun_pow 4).fun_div (((hasDerivAt_id' _).const_add 1).fun_pow 7) (by positivity)
  rw [hder.deriv]
  field_simp
  ring

/-- The transmitted fraction of the pump power on resonance, (1 − 2ke/(ke + k0))², equals one minus the fraction 4·ke·k0/(ke + k0)² lost intrinsically in the disk. -/
theorem pump_transmission_eq_one_sub_intrinsic_loss_fraction (ke k0 : ℝ) (hke : 0 < ke) (hk0 : 0 < k0) :
    (1 - 2 * ke / (ke + k0)) ^ 2 = 1 - 4 * ke * k0 / (ke + k0) ^ 2 := by
  field_simp
  ring

end PhotonPairsFromAMicrodiskCoupled
